import Mathlib

/-!
# Moisture uptake with trapped water: values of the decay-rate polynomial of a sine mode

A homogeneous, initially dry polymer slab of full thickness L takes up water through both faces, where the mobile concentration is held constant. Mobile water (concentration c) diffuses with constant diffusivity D. Bound water (concentration s) stays in place. Per unit volume, water binds at the rate gg·c and is released at the rate bb·s; the rate constants gg and bb are positive, and the traps never run out. The mobile fraction at equilibrium is ff = bb/(bb + gg).

The deficits from equilibrium are expanded in modes sin(nπx/L), with x the depth and n odd. Without traps a mode decays at the diffusion rate k = n²π²D/L². With traps its two decay rates are the roots of the characteristic polynomial P(r) = r² − (k + gg + bb)·r + k·bb. The theorems evaluate this polynomial at three rates.
-/

open Real

namespace MoistureUptakeWithTrappedWaterValues

/-- At the release constant bb, the characteristic polynomial of a mode has the value P(bb) = −gg·bb. -/
theorem characteristic_polynomial_at_release_constant (k bb gg : ℝ) (hk : 0 < k) (hbb : 0 < bb) (hgg : 0 < gg) :
    bb ^ 2 - (k + gg + bb) * bb + k * bb = (-gg) * bb := by
  ring

/-- At the mode's diffusion rate k, the characteristic polynomial has the value P(k) = −gg·k. -/
theorem characteristic_polynomial_at_diffusion_rate (k bb gg : ℝ) (hk : 0 < k) (hbb : 0 < bb) (hgg : 0 < gg) :
    k ^ 2 - (k + gg + bb) * k + k * bb = (-gg) * k := by
  ring

/-- At the rate ff·k, the equilibrium mobile fraction times the mode's diffusion rate, the characteristic polynomial has the value P(ff·k) = −ff·(1 − ff)·k². -/
theorem characteristic_polynomial_at_mobile_fraction_times_diffusion_rate (k bb gg ff : ℝ) (hk : 0 < k) (hbb : 0 < bb) (hgg : 0 < gg) (eff : ff = bb / (bb + gg)) :
    (ff * k) ^ 2 - (k + gg + bb) * (ff * k) + k * bb = (-ff) * (1 - ff) * k ^ 2 := by
  subst eff
  field_simp
  ring

end MoistureUptakeWithTrappedWaterValues
